import Mathlib

/-!
# A steadily running mode I crack: tip field, Rayleigh cubic and energy release rate

A mode I crack with traction-free faces runs steadily at speed v through a homogeneous, isotropic, linear elastic solid in plane strain, with shear modulus μ and shear and dilatational wave speeds c_s, c_d. Here w is Poisson's ratio, ss = v²/c_s², kap = c_s²/c_d² = (1−2w)/(2(1−w)), adf = √(1−kap·ss), asf = √(1−ss), and Df = 4·adf·asf−(2−ss)².

On the crack plane, analytic potentials f, g give the normal stress −μ·Re[(2−ss)f′+2·asf·g′] and normal displacement −Im[adf·f+g]. Choosing g = −2·adf·f/(2−ss) removes the shear stress there. The symbol x is the field amplitude in f′ = x/√z, with z the complex position from the tip.

The stress intensity factor is K = √(2π)·μ·Df·x/(2−ss), and the energy release rate is G = ss·adf·K²/(2μ·Df). G divided by its static value at equal K is A = adf·(4·adf·asf+(2−ss)²)/((1−w)P), with the Rayleigh cubic P = 16(1−kap)−(24−16·kap)·ss+8·ss²−ss³.
-/

open Real

namespace ASteadilyRunningModeICrack

/-- With g = −2·adf·f/(2−ss), the coefficient of μ·Re f′ in the normal stress on the crack plane equals Df/(2−ss). -/
theorem normal_stress_coefficient_on_crack_plane (ss w kap adf asf Df : ℝ) (hss : 0 < ss) (hw : 0 < w) (hne : 2 * (1 - w) ≠ 0)
    (hne1 : 2 - ss ≠ 0) (ekap : kap = (1 - 2 * w) / (2 * (1 - w)))
    (eadf : adf = √(1 - kap * ss)) (easf : asf = √(1 - ss))
    (eDf : Df = 4 * adf * asf - (2 - ss) ^ 2) :
    -(2 - ss + 2 * asf * ((-2) * adf / (2 - ss))) = Df / (2 - ss) := by
  subst eDf easf eadf ekap
  field_simp
  ring

/-- With g = −2·adf·f/(2−ss), the coefficient of Im f in the normal displacement on the crack plane equals ss·adf/(2−ss). -/
theorem normal_displacement_coefficient_on_crack_plane (ss w kap adf : ℝ) (hss : 0 < ss) (hw : 0 < w) (hne : 2 * (1 - w) ≠ 0)
    (hne1 : 2 - ss ≠ 0) (ekap : kap = (1 - 2 * w) / (2 * (1 - w)))
    (eadf : adf = √(1 - kap * ss)) :
    -(adf - 2 * adf / (2 - ss)) = ss * adf / (2 - ss) := by
  subst eadf ekap
  field_simp
  ring

/-- The expression for the dynamic factor A in terms of the Rayleigh cubic equals 1 at zero crack speed, ss = 0. -/
theorem dynamic_factor_eq_one_at_rest (w : ℝ) (hw : 0 < w)
    (hne : (1 - w) * (16 * (1 - (1 - 2 * w) / (2 * (1 - w))) - (24 - 16 * ((1 - 2 * w) / (2 * (1 - w)))) * 0 + 8 * 0 ^ 2 - 0 ^ 3) ≠ 0)
    (hne1 : 2 * (1 - w) ≠ 0) :
    √(1 - (1 - 2 * w) / (2 * (1 - w)) * 0) * (4 * √(1 - (1 - 2 * w) / (2 * (1 - w)) * 0) * √(1 - 0) + (2 - 0) ^ 2) / ((1 - w) * (16 * (1 - (1 - 2 * w) / (2 * (1 - w))) - (24 - 16 * ((1 - 2 * w) / (2 * (1 - w)))) * 0 + 8 * 0 ^ 2 - 0 ^ 3)) = 1 := by
  grind

/-- At the shear wave speed, ss = 1, the Rayleigh cubic P equals −1. -/
theorem rayleigh_cubic_eq_neg_one_at_shear_speed (w : ℝ) (hw : 0 < w) (hne : 2 * (1 - w) ≠ 0) :
    16 * (1 - (1 - 2 * w) / (2 * (1 - w))) - (24 - 16 * ((1 - 2 * w) / (2 * (1 - w)))) * 1 + 8 * 1 ^ 2 - 1 ^ 3 = -1 := by
  ring

/-- At fixed Poisson's ratio, the derivative of the Rayleigh cubic P with respect to ss is −24 + 16·kap + 16·ss − 3·ss². -/
theorem rayleigh_cubic_derivative (ss w kap : ℝ) (hss : 0 < ss) (hw : 0 < w) (hne : 2 * (1 - w) ≠ 0)
    (ekap : kap = (1 - 2 * w) / (2 * (1 - w))) :
    deriv (fun ss ↦ 16 * (1 - (1 - 2 * w) / (2 * (1 - w))) - (24 - 16 * ((1 - 2 * w) / (2 * (1 - w)))) * ss + 8 * ss ^ 2 - ss ^ 3) ss = (-24) + 16 * kap + 16 * ss - 3 * ss ^ 2 := by
  subst ekap
  have hder : HasDerivAt (fun ss ↦ 16 * (1 - (1 - 2 * w) / (2 * (1 - w))) - (24 - 16 * ((1 - 2 * w) / (2 * (1 - w)))) * ss + 8 * ss ^ 2 - ss ^ 3) _ ss :=
    ((((hasDerivAt_id' _).const_mul (24 - 16 * ((1 - 2 * w) / (2 * (1 - w))))).const_sub (16 * (1 - (1 - 2 * w) / (2 * (1 - w))))).fun_add (((hasDerivAt_id' _).fun_pow 2).const_mul 8)).fun_sub ((hasDerivAt_id' _).fun_pow 3)
  rw [hder.deriv]
  ring

/-- For Poisson's ratio 1/4, the Rayleigh cubic P factors as (4 − ss)(ss² − 4·ss + 8/3). -/
theorem rayleigh_cubic_factors_at_poisson_ratio_one_quarter (ss : ℝ) (hss : 0 < ss) :
    16 * (1 - (1 - 2 * (1 / 4)) / (2 * (1 - 1 / 4))) - (24 - 16 * ((1 - 2 * (1 / 4)) / (2 * (1 - 1 / 4)))) * ss + 8 * ss ^ 2 - ss ^ 3 = (4 - ss) * (ss ^ 2 - 4 * ss + 8 / 3) := by
  ring

/-- Substituting K/μ = √(2π)·Df·x/(2−ss) into G/μ = ss·adf·(K/μ)²/(2·Df) gives G/μ = π·x²·ss·adf·Df/(2−ss)², where x is the field amplitude. -/
theorem energy_release_rate_in_terms_of_field_amplitude (x ss w kap adf asf Df : ℝ) (hx : 0 < x) (hss : 0 < ss) (hw : 0 < w)
    (hne : 2 * (1 - w) ≠ 0) (hne1 : 2 * Df ≠ 0) (hne2 : 2 - ss ≠ 0) (hne3 : (2 - ss) ^ 2 ≠ 0)
    (ekap : kap = (1 - 2 * w) / (2 * (1 - w))) (eadf : adf = √(1 - kap * ss))
    (easf : asf = √(1 - ss)) (eDf : Df = 4 * adf * asf - (2 - ss) ^ 2) :
    ss * adf / (2 * Df) * (x * Df * √(2 * π) / (2 - ss)) ^ 2 = π * x ^ 2 * ss * adf * Df / (2 - ss) ^ 2 := by
  subst eDf easf eadf ekap
  field_simp
  rw [Real.sq_sqrt (by positivity)]
  ring

end ASteadilyRunningModeICrack
